import Mathlib

/-!
# Electromigration and back stress in a short solder joint

Electrons push atoms along a solder column of height Ls, from cathode (x = 0) to anode (x = Ls). The model is one-dimensional and isothermal, with linear elastic confinement. Stress σ is positive in tension and initially uniform at s0. The ends block atoms until they give way at stress st or −sc.

Oms is the atomic volume, Zs the effective charge number (an atom's effective charge is −Zs·es), es the elementary charge, rs the resistivity, js the current density magnitude, Ds the diffusivity, Bs the effective modulus, kTs the thermal energy k_B·T, and t the time since the current started.

The electron wind force is Zs·es·rs·js, and Gsym = Zs·es·rs·js/Oms expresses it as a stress gradient. Stress contributes −Oms·σ to the chemical potential. Drift velocity is Ds/kTs times the total force. With intact ends, the steady stress is s0 + Gsym·(Ls/2 − x).
-/

open Real

namespace ElectromigrationAndBackStressInA

/-- For the steady stress profile with intact ends, the gradient in x of the chemical potential term −Oms·σ equals the electron wind force Zs·es·rs·js. -/
theorem steady_chemical_potential_gradient_eq_wind_force (x Ls Oms Zs rs js es s0 : ℝ) (hx : 0 < x) (hLs : 0 < Ls) (hOms : 0 < Oms) (hZs : 0 < Zs)
    (hrs : 0 < rs) (hjs : 0 < js) (hes : 0 < es) :
    deriv (fun x ↦ (-Oms) * (s0 + Zs * es * rs * js / Oms * (Ls / 2 - x))) x = Zs * es * rs * js := by
  have hder : HasDerivAt (fun x ↦ (-Oms) * (s0 + Zs * es * rs * js / Oms * (Ls / 2 - x))) _ x :=
    ((((hasDerivAt_id' _).const_sub (Ls / 2)).const_mul (Zs * es * rs * js / Oms)).const_add s0).const_mul (-Oms)
  rw [hder.deriv]
  field_simp

/-- For the steady stress profile with intact ends, the cathode stress minus the anode stress is Zs·es·rs·js·Ls/Oms, proportional to the product of current density and height. -/
theorem steady_cathode_anode_stress_difference (Ls Oms Zs rs js es s0 : ℝ) (hLs : 0 < Ls) (hOms : 0 < Oms) (hZs : 0 < Zs) (hrs : 0 < rs)
    (hjs : 0 < js) (hes : 0 < es) :
    s0 + Zs * es * rs * js / Oms * (Ls / 2 - 0) - (s0 + Zs * es * rs * js / Oms * (Ls / 2 - Ls)) = Zs * es * rs * js * Ls / Oms := by
  ring

/-- Take the steady stress profile minus the transient cosine modes n = 1 and n = 3, which decay as exp(−n²t/τ) with τ = Ls²·kTs/(π²·Ds·Bs·Oms). At every time t > 0 its slope at the cathode is −Gsym, the value for zero atomic flux. -/
theorem two_mode_transient_stress_slope_at_cathode (t Ls Ds Bs Oms kTs Zs rs js es s0 Gsym : ℝ) (ht : 0 < t) (hLs : 0 < Ls) (hDs : 0 < Ds)
    (hBs : 0 < Bs) (hOms : 0 < Oms) (hkTs : 0 < kTs) (hZs : 0 < Zs) (hrs : 0 < rs)
    (hjs : 0 < js) (hes : 0 < es) (eGsym : Gsym = Zs * es * rs * js / Oms) :
    deriv (fun x ↦ s0 + Zs * es * rs * js / Oms * (Ls / 2 - x) - 4 * (Zs * es * rs * js / Oms) * Ls / π ^ 2 * (cos (π * x / Ls) * exp ((-t) / (Ls ^ 2 / (π ^ 2 * (Ds * Bs * Oms / kTs)))) + cos (3 * π * x / Ls) * exp ((-9) * t / (Ls ^ 2 / (π ^ 2 * (Ds * Bs * Oms / kTs)))) / 9)) 0 = -Gsym := by
  subst eGsym
  have hder : HasDerivAt (fun x ↦ s0 + Zs * es * rs * js / Oms * (Ls / 2 - x) - 4 * (Zs * es * rs * js / Oms) * Ls / π ^ 2 * (cos (π * x / Ls) * exp ((-t) / (Ls ^ 2 / (π ^ 2 * (Ds * Bs * Oms / kTs)))) + cos (3 * π * x / Ls) * exp ((-9) * t / (Ls ^ 2 / (π ^ 2 * (Ds * Bs * Oms / kTs)))) / 9)) _ 0 :=
    ((((hasDerivAt_id' _).const_sub (Ls / 2)).const_mul (Zs * es * rs * js / Oms)).const_add s0).fun_sub ((((((hasDerivAt_id' _).const_mul π).div_const Ls).cos.mul_const (exp ((-t) / (Ls ^ 2 / (π ^ 2 * (Ds * Bs * Oms / kTs)))))).fun_add (((((hasDerivAt_id' _).const_mul (3 * π)).div_const Ls).cos.mul_const (exp ((-9) * t / (Ls ^ 2 / (π ^ 2 * (Ds * Bs * Oms / kTs)))))).div_const 9)).const_mul (4 * (Zs * es * rs * js / Oms) * Ls / π ^ 2))
  rw [hder.deriv]
  norm_num

/-- For a stress falling linearly from st at the cathode to −sc at the anode, the drift velocity, Ds/kTs times the wind force minus the chemical potential gradient, equals Ds·Zs·es·rs/kTs times the difference between js and the critical current density Oms·(st + sc)/(Zs·es·rs·Ls). -/
theorem drift_velocity_with_both_ends_at_stress_limits (x Ls Ds Oms kTs Zs rs js es st sc : ℝ) (hx : 0 < x) (hLs : 0 < Ls) (hDs : 0 < Ds)
    (hOms : 0 < Oms) (hkTs : 0 < kTs) (hZs : 0 < Zs) (hrs : 0 < rs) (hjs : 0 < js)
    (hes : 0 < es) (hst : 0 < st) (hsc : 0 < sc) :
    Ds / kTs * (Zs * es * rs * js - deriv (fun x ↦ (-Oms) * (st - (st + sc) * x / Ls)) x) = Ds * Zs * es * rs / kTs * (js - Oms * (st + sc) / (Zs * es * rs * Ls)) := by
  have hder : HasDerivAt (fun x ↦ (-Oms) * (st - (st + sc) * x / Ls)) _ x :=
    ((((hasDerivAt_id' _).const_mul (st + sc)).div_const Ls).const_sub st).const_mul (-Oms)
  rw [hder.deriv]
  field_simp

end ElectromigrationAndBackStressInA
